import Mathlib

/-!
# Fermi factors for phonon emission and absorption in a metal

Independent electrons in a metal, in thermal equilibrium at temperature Tₑ, exchange energy with a lattice mode of angular frequency ω. An electron emits a phonon by dropping from energy ε + ħω to ε, and absorbs one by the reverse transition. Energies are measured from the chemical potential. Each golden-rule rate contains a Fermi factor: the probability that the initial level is occupied times the probability that the final level is empty.

The theorems use the dimensionless variables v = ε/(kTₑ) and x = ħω/(kTₑ), where k is Boltzmann's constant. The Fermi occupations of the lower and upper levels are f = 1/(exp v + 1) and f₊ = 1/(exp(v + x) + 1). The Bose occupation of the mode, evaluated at the electron temperature, is nₑ = 1/(exp x − 1). Both theorems assume x > 0 and exp x − 1 ≠ 0.
-/

open Real

namespace FermiFactorsForPhononEmissionAnd

/-- The Fermi factor for phonon emission equals the Bose occupation at the electron temperature times the difference between the occupations of the lower and upper levels: f₊(1 − f) = nₑ(f − f₊). -/
theorem emission_fermi_factor_eq_bose_mul_occupation_difference (x v : ℝ) (hx : 0 < x) (hne : exp x - 1 ≠ 0) :
    (1 - 1 / (exp v + 1)) / (exp (v + x) + 1) = (1 / (exp v + 1) - 1 / (exp (v + x) + 1)) / (exp x - 1) := by
  simp only [Real.exp_add, Real.exp_sub, Real.exp_neg]
  field_simp
  ring

/-- The Fermi factor for phonon absorption equals the difference between the occupations of the lower and upper levels times one plus the Bose occupation at the electron temperature: f(1 − f₊) = (f − f₊)(1 + nₑ). -/
theorem absorption_fermi_factor_eq_occupation_difference_mul_one_add_bose (x v : ℝ) (hx : 0 < x) (hne : exp x - 1 ≠ 0) :
    (1 - 1 / (exp (v + x) + 1)) / (exp v + 1) = (1 / (exp v + 1) - 1 / (exp (v + x) + 1)) * (1 + 1 / (exp x - 1)) := by
  simp only [Real.exp_add, Real.exp_sub, Real.exp_neg]
  field_simp
  ring

end FermiFactorsForPhononEmissionAnd
